import Mathlib

/-!
# Desorption and steady chloride residue in atomic layer etching of AlGaN

In a model cycle of atomic layer etching on AlGaN, chlorination forms the same amount of AlCl₃ per area each time, and a desorption step at constant temperature then removes part of the chloride present. The molecules desorb independently with a first-order rate constant, none return, and what remains is carried into the next cycle.

The time since the desorption step began is s, and kk is the rate constant. The fraction of the initial chloride still on the surface at time s is exp(−kk·s). The symbol x is the rate constant times the full length of the desorption step. The expression 1/(exp x − 1) is the steady residue at the end of a cycle, divided by the amount of chloride formed per cycle.
-/

open Real

namespace DesorptionAndSteadyChlorideResidueIn

/-- The derivative of the surviving chloride fraction exp(−kk·s) with respect to the time s is −kk times that fraction. -/
theorem surviving_fraction_obeys_first_order_law (s kk : ℝ) (hs : 0 < s) (hkk : 0 < kk) :
    deriv (fun s ↦ exp ((-kk) * s)) s = (-kk) * exp ((-kk) * s) := by
  have hder : HasDerivAt (fun s ↦ exp ((-kk) * s)) _ s :=
    ((hasDerivAt_id' _).const_mul (-kk)).exp
  rw [hder.deriv]
  ring

/-- With the steady residue 1/(exp x − 1) carried over and one cycle's chloride added, the desorption step removes exactly the amount formed in one cycle. -/
theorem steady_removal_equals_formation (x : ℝ) (hx : 0 < x) (hne : exp x - 1 ≠ 0) :
    (1 / (exp x - 1) + 1) * (1 - exp (-x)) = 1 := by
  simp only [Real.exp_add, Real.exp_sub, Real.exp_neg]
  field_simp
  ring

end DesorptionAndSteadyChlorideResidueIn
